import Mathlib

/-!
# Thermionic barrier cooler in linear response

A thin semiconductor barrier separates two electron reservoirs with slightly different temperatures and electrochemical potentials. Electrons cross its top without scattering, tunnelling or reflection, and their occupation there is the Boltzmann factor. Phonons carry heat in parallel.

The barrier top lies p above the electrochemical potential, th is the temperature, kk Boltzmann's constant, ee the positive elementary charge and a the Richardson constant. Jr is the current density emitted by one reservoir, and Gs, the electrical conductance per area, is −ee times the derivative of Jr with respect to p. The reduced barrier height is b = p/(kk·th), and lm = ee·K/(kk·a·th²), where K is the lattice thermal conductance per area. For the cooler, z is the dimensionless figure of merit ZT, and j is the Peltier heat current divided by the heat conducted back to the cold side.
-/

open Real

namespace ThermionicBarrierCoolerInLinearResponse

/-- For a Richardson emission current Jr, the conductance per area, −ee times the derivative of Jr with respect to barrier height, equals ee·Jr/(kk·th). -/
theorem conductance_from_richardson_current (th p kk ee a Gs Jr : ℝ) (hth : 0 < th) (hp : 0 < p) (hkk : 0 < kk) (hee : 0 < ee)
    (ha : 0 < a) (eGs : Gs = (-ee) * deriv (fun p ↦ a * th ^ 2 * exp ((-p) / (kk * th))) p)
    (eJr : Jr = a * th ^ 2 * exp ((-p) / (kk * th))) :
    Gs = ee * Jr / (kk * th) := by
  subst eJr eGs
  have hder : HasDerivAt (fun p ↦ a * th ^ 2 * exp ((-p) / (kk * th))) _ p :=
    ((hasDerivAt_id' _).fun_neg.div_const (kk * th)).exp.const_mul (a * th ^ 2)
  rw [hder.deriv]
  ring

/-- The fraction of the Carnot coefficient of performance reached by the cooler is z(j − 1)/(zj + j²). Its derivative with respect to the scaled current j is z(z + 2j − j²)/(zj + j²)². -/
theorem deriv_carnot_fraction_wrt_scaled_current (j z : ℝ) (hj : 0 < j) (hz : 0 < z) :
    deriv (fun j ↦ z * (j - 1) / (z * j + j ^ 2)) j = z * (z + 2 * j - j ^ 2) / (z * j + j ^ 2) ^ 2 := by
  have hder : HasDerivAt (fun j ↦ z * (j - 1) / (z * j + j ^ 2)) _ j :=
    (((hasDerivAt_id' _).sub_const 1).const_mul z).fun_div (((hasDerivAt_id' _).const_mul z).fun_add ((hasDerivAt_id' _).fun_pow 2)) (by positivity)
  rw [hder.deriv]
  ring

/-- At the scaled current j = 1 + √(1 + z), the fraction of the Carnot coefficient of performance equals (√(1 + z) − 1)/(√(1 + z) + 1). -/
theorem carnot_fraction_at_one_add_sqrt (z : ℝ) (hz : 0 < z) :
    z * (1 + √(1 + z) - 1) / (z * (1 + √(1 + z)) + (1 + √(1 + z)) ^ 2) = (√(1 + z) - 1) / (√(1 + z) + 1) := by
  grind

/-- For a positive reduced barrier height b, the figure of merit (b + 2)²/(2 + lm·eᵇ) has the logarithmic derivative (4 − lm·b·eᵇ)/((b + 2)(2 + lm·eᵇ)) with respect to b. -/
theorem log_deriv_figure_of_merit_wrt_barrier_height (b lm : ℝ) (hb : 0 < b) (hlm : 0 < lm) :
    deriv (fun b ↦ log ((b + 2) ^ 2 / (2 + lm * exp b))) b = (4 - lm * b * exp b) / ((b + 2) * (2 + lm * exp b)) := by
  have hder : HasDerivAt (fun b ↦ log ((b + 2) ^ 2 / (2 + lm * exp b))) _ b :=
    ((((hasDerivAt_id' _).add_const 2).fun_pow 2).fun_div (((hasDerivAt_id' _).exp.const_mul lm).const_add 2) (by positivity)).log (by positivity)
  rw [hder.deriv]
  field_simp
  ring

end ThermionicBarrierCoolerInLinearResponse
